import Mathlib

/-!
# Oxide grown from a double-height step layer on strained Si(100)

A double-height step crosses a Si(100) terrace, and the layer it passes becomes uniform SiO₂ of fixed density, without silicon loss or lateral expansion. For unstrained silicon, hh is the thickness of this layer and tt is the oxide thickness it yields. The variable y is the biaxial in-plane strain of the silicon, with no normal stress, and qq = C₁₂/C₁₁ is the ratio of its elastic constants; tt, hh and qq are positive. Two expressions are taken as premises. Strain spreads the layer's atoms over an area larger by (1 + y)², so conservation of silicon gives the oxide thickness tt/(1 + y)². Linear elasticity gives the strained layer thickness hh·(1 − 2·qq·y). The oxide thickness minus this layer thickness is the height of the oxide top above the strained silicon surface.
-/

open Real

namespace OxideGrownFromADoubleHeight

/-- The derivative of the oxide thickness tt/(1 + y)² with respect to the biaxial strain y, at zero strain, is −2·tt. -/
theorem oxide_thickness_strain_derivative_at_zero (tt : ℝ) (htt : 0 < tt) (hne : (1 + 0) ^ 2 ≠ 0) :
    deriv (fun y ↦ tt / (1 + y) ^ 2) 0 = (-2) * tt := by
  have hder : HasDerivAt (fun y ↦ tt / (1 + y) ^ 2) _ 0 :=
    (hasDerivAt_const _ tt).fun_div (((hasDerivAt_id' _).const_add 1).fun_pow 2) (by positivity)
  rw [hder.deriv]
  ring

/-- The height of the oxide top above the strained silicon surface, tt/(1 + y)² − hh·(1 − 2·qq·y), has derivative −2·(tt − hh·qq) with respect to the biaxial strain y at zero strain. -/
theorem oxide_top_height_strain_derivative_at_zero (hh tt qq : ℝ) (hhh : 0 < hh) (htt : 0 < tt) (hqq : 0 < qq) (hne : (1 + 0) ^ 2 ≠ 0) :
    deriv (fun y ↦ tt / (1 + y) ^ 2 - hh * (1 - 2 * qq * y)) 0 = (-2) * (tt - hh * qq) := by
  have hder : HasDerivAt (fun y ↦ tt / (1 + y) ^ 2 - hh * (1 - 2 * qq * y)) _ 0 :=
    ((hasDerivAt_const _ tt).fun_div (((hasDerivAt_id' _).const_add 1).fun_pow 2) (by positivity)).fun_sub ((((hasDerivAt_id' _).const_mul (2 * qq)).const_sub 1).const_mul hh)
  rw [hder.deriv]
  ring

end OxideGrownFromADoubleHeight
